import Mathlib

/-!
# Atom density in an argon-diluted molecular plasma at fixed power

A steady, well-mixed plasma with absorbed power P and volume V is fed a fraction x of molecules X₂, the rest argon. The mean power per electron is linear in x, from tA in argon to tM in pure X₂; cc = tM/tA − 1. Electron impact splits X₂. Atoms recombine to X₂ on walls (frequency vw) or are pumped out (vp, as are all heavy species); W = vw + vp. An organic mask, where present, consumes atoms with frequency vE. Kd is the dissociation frequency per molecule for x → 0. Nt is the heavy-particle density without plasma, ng that with plasma on. At fixed Nt, nX is the atom density, rs its ratio to the value at x = 1, D the fraction of X nuclei that are free atoms, and gs = W·cc/(Kd + W).
-/

open Real

namespace AtomDensityInAnArgonDiluted

/-- The electron density, absorbed power divided by volume and mean power per electron, equals its limit for x → 0, P/(V·tA), divided by 1 + cc·x. -/
theorem electron_density_from_power_balance (x tA tM P V : ℝ) (hx : 0 < x) (htA : 0 < tA) (htM : 0 < tM) (hP : 0 < P) (hV : 0 < V)
    (hne : V * ((1 - x) * tA + x * tM) ≠ 0) (hne1 : 1 + (tM / tA - 1) * x ≠ 0) :
    P / (V * ((1 - x) * tA + x * tM)) = P / (V * tA) / (1 + (tM / tA - 1) * x) := by
  field_simp
  ring

/-- For the atom density at fixed fill pressure, the logarithmic slope d ln nX/d ln x equals (Kd + W)/(Kd + W + W·cc·x). -/
theorem atom_density_log_slope_at_fixed_fill_pressure (x Kd W cc Nt : ℝ) (hx : 0 < x) (hKd : 0 < Kd) (hW : 0 < W) (hcc : 0 < cc) (hNt : 0 < Nt) :
    x * deriv (fun x ↦ log (2 * Nt * x * Kd / (Kd + W * (1 + cc * x)))) x = (Kd + W) / (Kd + W + W * cc * x) := by
  have hder : HasDerivAt (fun x ↦ log (2 * Nt * x * Kd / (Kd + W * (1 + cc * x)))) _ x :=
    ((((hasDerivAt_id' _).const_mul (2 * Nt)).mul_const Kd).fun_div (((((hasDerivAt_id' _).const_mul cc).const_add 1).const_mul W).const_add Kd) (by positivity)).log (by positivity)
  rw [hder.deriv]
  field_simp
  ring

/-- The same slope equals 1 minus the undissociated fraction 1 − D times cc·x/(1 + cc·x). -/
theorem log_slope_from_undissociated_fraction (x Kd W cc Nt D : ℝ) (hx : 0 < x) (hKd : 0 < Kd) (hW : 0 < W) (hcc : 0 < cc)
    (hNt : 0 < Nt) (eD : D = Kd / (Kd + W * (1 + cc * x))) :
    x * deriv (fun x ↦ log (2 * Nt * x * Kd / (Kd + W * (1 + cc * x)))) x = 1 - (1 - D) * cc * x / (1 + cc * x) := by
  subst eD
  have hder : HasDerivAt (fun x ↦ log (2 * Nt * x * Kd / (Kd + W * (1 + cc * x)))) _ x :=
    ((((hasDerivAt_id' _).const_mul (2 * Nt)).mul_const Kd).fun_div (((((hasDerivAt_id' _).const_mul cc).const_add 1).const_mul W).const_add Kd) (by positivity)).log (by positivity)
  rw [hder.deriv]
  field_simp
  ring

/-- The same slope equals the dissociated fraction D at x divided by the value of that fraction at x = 0. -/
theorem log_slope_eq_dissociated_fraction_over_trace_limit (x Kd W cc Nt D : ℝ) (hx : 0 < x) (hKd : 0 < Kd) (hW : 0 < W) (hcc : 0 < cc)
    (hNt : 0 < Nt) (hne : Kd / (Kd + W * (1 + cc * 0)) ≠ 0)
    (hne1 : Kd + W * (1 + cc * 0) ≠ 0) (eD : D = Kd / (Kd + W * (1 + cc * x))) :
    x * deriv (fun x ↦ log (2 * Nt * x * Kd / (Kd + W * (1 + cc * x)))) x = D / (Kd / (Kd + W * (1 + cc * 0))) := by
  subst eD
  have hder : HasDerivAt (fun x ↦ log (2 * Nt * x * Kd / (Kd + W * (1 + cc * x)))) _ x :=
    ((((hasDerivAt_id' _).const_mul (2 * Nt)).mul_const Kd).fun_div (((((hasDerivAt_id' _).const_mul cc).const_add 1).const_mul W).const_add Kd) (by positivity)).log (by positivity)
  rw [hder.deriv]
  field_simp
  ring

/-- The atom density relative to that of the undiluted feed is x(1 + gs)/(1 + gs·x), so Kd, W and cc enter it only through gs. -/
theorem relative_atom_density_from_single_parameter (x Kd W cc Nt gs nX rs : ℝ) (hx : 0 < x) (hKd : 0 < Kd) (hW : 0 < W) (hcc : 0 < cc)
    (hNt : 0 < Nt) (egs : gs = W * cc / (Kd + W))
    (enX : nX = 2 * Nt * x * Kd / (Kd + W * (1 + cc * x)))
    (ers : rs = nX / (2 * Nt * 1 * Kd / (Kd + W * (1 + cc * 1)))) :
    rs = x * (1 + gs) / (1 + gs * x) := by
  subst ers enX egs
  field_simp
  ring

/-- The molecular fraction divided by the relative atom density, x/rs, is a straight line in x with intercept 1/(1 + gs) and slope gs/(1 + gs). -/
theorem feed_fraction_over_relative_density_is_linear (x Kd W cc Nt gs nX rs : ℝ) (hx : 0 < x) (hKd : 0 < Kd) (hW : 0 < W) (hcc : 0 < cc)
    (hNt : 0 < Nt) (egs : gs = W * cc / (Kd + W))
    (enX : nX = 2 * Nt * x * Kd / (Kd + W * (1 + cc * x)))
    (ers : rs = nX / (2 * Nt * 1 * Kd / (Kd + W * (1 + cc * 1)))) :
    x / rs = 1 / (1 + gs) + gs * x / (1 + gs) := by
  subst ers enX egs
  field_simp
  ring

/-- For the atom density at fixed total heavy-particle density ng with the plasma on, the logarithmic slope with respect to x equals (Kd + W)/(Kd + W + (Kd + W·cc)·x). -/
theorem atom_density_log_slope_at_fixed_working_pressure (x Kd W cc ng : ℝ) (hx : 0 < x) (hKd : 0 < Kd) (hW : 0 < W) (hcc : 0 < cc) (hng : 0 < ng) :
    x * deriv (fun x ↦ log (2 * ng * x * Kd / (Kd * (1 + x) + W * (1 + cc * x)))) x = (Kd + W) / (Kd + W + (Kd + W * cc) * x) := by
  have hder : HasDerivAt (fun x ↦ log (2 * ng * x * Kd / (Kd * (1 + x) + W * (1 + cc * x)))) _ x :=
    ((((hasDerivAt_id' _).const_mul (2 * ng)).mul_const Kd).fun_div ((((hasDerivAt_id' _).const_add 1).const_mul Kd).fun_add ((((hasDerivAt_id' _).const_mul cc).const_add 1).const_mul W)) (by positivity)).log (by positivity)
  rw [hder.deriv]
  field_simp
  ring

/-- With mask consumption, the total atom loss frequency divided by (1 + vE/vp)·Kd equals (vp/Kd)·(1 + vw/(vp + vE)). In this form vE appears only once. -/
theorem loss_to_dissociation_ratio_with_mask_consumption (Kd vp vw vE : ℝ) (hKd : 0 < Kd) (hvp : 0 < vp) (hvw : 0 < vw) (hvE : 0 < vE) :
    (vw + vp + vE) / ((1 + vE / vp) * Kd) = vp / Kd * (1 + vw / (vp + vE)) := by
  field_simp
  ring

end AtomDensityInAnArgonDiluted
